import Mathlib

/-!
# Opening a Wafer Bond with a Blade

Two bonded plates, cut into a narrow strip of width w, are wedged apart by a rigid blade of thickness tb. L is the distance from the blade's contact line to the crack front. The plates are linearly elastic, initially stress-free and slender, bend with small slopes, and count as clamped at the crack front. Friction and weight are neglected. P is the magnitude of the force on each plate. For a single plate, Y is Young's modulus along the strip and t the thickness. B1 and B2 are Young's modulus times thickness cubed for plates 1 and 2, and Bs = B1·B2/(B1 + B2). U is the elastic energy of both plates, and Grel the elastic energy released per unit of new crack area at fixed opening tb. In equilibrium Grel equals the work of separation per unit area; the bonding energy is half this work.
-/

open Real

namespace OpeningAWaferBondWithA

/-- The deflection formula of a clamped plate, evaluated at the blade, gives 4PL³/(Ywt³). -/
theorem plate_deflection_at_blade (L P w t Y : ℝ) (hL : 0 < L) (hP : 0 < P) (hw : 0 < w) (ht : 0 < t) (hY : 0 < Y) :
    12 * P / (Y * w * t ^ 3) * (L * L ^ 2 / 2 - L ^ 3 / 6) = 4 * P * L ^ 3 / (Y * w * t ^ 3) := by
  ring

/-- Under the same force P, the deflections of the two plates add up to that of a single plate with Bs in place of B1 or B2. -/
theorem sum_of_deflections_eq_deflection_with_combined_stiffness (L P w B1 B2 Bs : ℝ) (hL : 0 < L) (hP : 0 < P) (hw : 0 < w) (hB1 : 0 < B1) (hB2 : 0 < B2)
    (eBs : Bs = B1 * B2 / (B1 + B2)) :
    4 * P * L ^ 3 / (w * B1) + 4 * P * L ^ 3 / (w * B2) = 4 * P * L ^ 3 / (w * Bs) := by
  subst eBs
  field_simp
  ring

/-- When the plates share the opening as tb·B2/(B1 + B2) for plate 1 and tb·B1/(B1 + B2) for plate 2, their bending energies add up to U = w·tb²·Bs/(8L³). -/
theorem sum_of_plate_energies_eq_total_energy (L w B1 B2 tb Bs U : ℝ) (hL : 0 < L) (hw : 0 < w) (hB1 : 0 < B1) (hB2 : 0 < B2)
    (htb : 0 < tb) (eBs : Bs = B1 * B2 / (B1 + B2)) (eU : U = w * tb ^ 2 * Bs / (8 * L ^ 3)) :
    w * B1 / (8 * L ^ 3) * (tb * B2 / (B1 + B2)) ^ 2 + w * B2 / (8 * L ^ 3) * (tb * B1 / (B1 + B2)) ^ 2 = U := by
  subst eU eBs
  field_simp
  ring

/-- If each plate is assigned half the opening, the elastic energy exceeds U by w·tb²(B1 − B2)²/(32L³(B1 + B2)). -/
theorem excess_energy_of_half_split (L w B1 B2 tb Bs U : ℝ) (hL : 0 < L) (hw : 0 < w) (hB1 : 0 < B1) (hB2 : 0 < B2)
    (htb : 0 < tb) (eBs : Bs = B1 * B2 / (B1 + B2)) (eU : U = w * tb ^ 2 * Bs / (8 * L ^ 3)) :
    w * B1 / (8 * L ^ 3) * (tb / 2) ^ 2 + w * B2 / (8 * L ^ 3) * (tb / 2) ^ 2 - U = w * tb ^ 2 * (B1 - B2) ^ 2 / (32 * L ^ 3 * (B1 + B2)) := by
  subst eU eBs
  field_simp
  ring

/-- Minus the derivative of the elastic energy with respect to L at fixed opening, divided by the strip width, equals Grel = 3tb²·Bs/(8L⁴). -/
theorem energy_release_from_derivative_at_fixed_opening (L w B1 B2 tb Bs Grel : ℝ) (hL : 0 < L) (hw : 0 < w) (hB1 : 0 < B1) (hB2 : 0 < B2)
    (htb : 0 < tb) (eBs : Bs = B1 * B2 / (B1 + B2))
    (eGrel : Grel = 3 * tb ^ 2 * Bs / (8 * L ^ 4)) :
    (-deriv (fun L ↦ w * tb ^ 2 * (B1 * B2 / (B1 + B2)) / (8 * L ^ 3)) L) / w = Grel := by
  subst eGrel eBs
  have hder : HasDerivAt (fun L ↦ w * tb ^ 2 * (B1 * B2 / (B1 + B2)) / (8 * L ^ 3)) _ L :=
    (hasDerivAt_const _ (w * tb ^ 2 * (B1 * B2 / (B1 + B2)))).fun_div (((hasDerivAt_id' _).fun_pow 3).const_mul 8) (by positivity)
  rw [hder.deriv]
  field_simp
  ring

/-- At fixed opening, the derivative of the energy release Grel with respect to L is −4Grel/L. -/
theorem derivative_of_energy_release_by_crack_length (L B1 B2 tb Bs Grel : ℝ) (hL : 0 < L) (hB1 : 0 < B1) (hB2 : 0 < B2) (htb : 0 < tb)
    (eBs : Bs = B1 * B2 / (B1 + B2)) (eGrel : Grel = 3 * tb ^ 2 * Bs / (8 * L ^ 4)) :
    deriv (fun L ↦ 3 * tb ^ 2 * (B1 * B2 / (B1 + B2)) / (8 * L ^ 4)) L = (-4) * Grel / L := by
  subst eGrel eBs
  have hder : HasDerivAt (fun L ↦ 3 * tb ^ 2 * (B1 * B2 / (B1 + B2)) / (8 * L ^ 4)) _ L :=
    (hasDerivAt_const _ (3 * tb ^ 2 * (B1 * B2 / (B1 + B2)))).fun_div (((hasDerivAt_id' _).fun_pow 4).const_mul 8) (by positivity)
  rw [hder.deriv]
  field_simp
  ring

/-- For two plates of the same modulus and thickness, the bonding energy formula 3tb²·Bs/(16L⁴) becomes 3Yt³tb²/(32L⁴). -/
theorem bonding_energy_for_identical_plates (L t Y tb : ℝ) (hL : 0 < L) (ht : 0 < t) (hY : 0 < Y) (htb : 0 < tb) :
    3 * tb ^ 2 * (Y * t ^ 3 * (Y * t ^ 3) / (Y * t ^ 3 + Y * t ^ 3)) / (16 * L ^ 4) = 3 * Y * t ^ 3 * tb ^ 2 / (32 * L ^ 4) := by
  field_simp
  ring

end OpeningAWaferBondWithA
